import Mathlib

/-!
# Error propagation for the tolerance factor and the polar energy coefficient of a perovskite

An ABO₃ perovskite is described by hard-sphere contact distances and by an energy E = k u² + a u⁴ in the polar displacement u, without tilts, with k < 0 < a. Standard errors are independent and propagated to first order: the variance of a result is the sum of the squares of each partial derivative times the error of its variable.

In the theorem on the tolerance factor, cs is the A–O contact distance (the sum of the two ionic radii), cd the B–O contact distance, es and ed are their standard errors, and ts = cs/(√2 cd) is the tolerance factor.

In the theorem on the quadratic coefficient, cd is the energy gain of the polar state relative to u = 0, cu its displacement, ed and eu are their standard errors, and ks = 2 cd/cu² is −k.
-/

open Real

namespace ErrorPropagationForTheToleranceFactor

/-- The first-order variance of the tolerance factor equals its square times the sum of the squared relative errors of the A–O and B–O contact distances. -/
theorem tolerance_factor_variance_from_relative_errors (cs cd es ed ts : ℝ) (hcs : 0 < cs) (hcd : 0 < cd) (hes : 0 < es) (hed : 0 < ed)
    (ets : ts = cs / (√2 * cd)) :
    (deriv (fun cs ↦ cs / (√2 * cd)) cs * es) ^ 2 + (deriv (fun cd ↦ cs / (√2 * cd)) cd * ed) ^ 2 = ts ^ 2 * ((es / cs) ^ 2 + (ed / cd) ^ 2) := by
  subst ets
  have hder1 : HasDerivAt (fun cs ↦ cs / (√2 * cd)) _ cs :=
    (hasDerivAt_id' _).div_const (√2 * cd)
  have hder2 : HasDerivAt (fun cd ↦ cs / (√2 * cd)) _ cd :=
    (hasDerivAt_const _ cs).fun_div ((hasDerivAt_id' _).const_mul (√2)) (by positivity)
  rw [hder1.deriv, hder2.deriv]
  field_simp
  ring

/-- The first-order variance of the quadratic coefficient's magnitude equals its square times the sum of two squares: that of the relative error of the energy gain and that of twice the relative error of the displacement. -/
theorem quadratic_coefficient_variance_from_relative_errors (cd cu ed eu ks : ℝ) (hcd : 0 < cd) (hcu : 0 < cu) (hed : 0 < ed) (heu : 0 < eu)
    (eks : ks = 2 * cd / cu ^ 2) :
    (deriv (fun cd ↦ 2 * cd / cu ^ 2) cd * ed) ^ 2 + (deriv (fun cu ↦ 2 * cd / cu ^ 2) cu * eu) ^ 2 = ks ^ 2 * ((ed / cd) ^ 2 + (2 * eu / cu) ^ 2) := by
  subst eks
  have hder1 : HasDerivAt (fun cd ↦ 2 * cd / cu ^ 2) _ cd :=
    ((hasDerivAt_id' _).const_mul 2).div_const (cu ^ 2)
  have hder2 : HasDerivAt (fun cu ↦ 2 * cd / cu ^ 2) _ cu :=
    (hasDerivAt_const _ (2 * cd)).fun_div ((hasDerivAt_id' _).fun_pow 2) (by positivity)
  rw [hder1.deriv, hder2.deriv]
  field_simp
  ring

end ErrorPropagationForTheToleranceFactor
